import Mathlib

/-!
# Two identities for the failure probability of a rough line edge

A line edge beside a straight rail is a stationary zero-mean Gaussian process with variance s² and correlation ρ(t) = exp(−t²/x²), where t is a distance along the line and x the correlation length. The line fails if the edge anywhere exceeds a margin M; write m = M/s.

In the first theorem, r is a position along the line. The r-derivative of ρ(t − r) at 0 is the covariance of the displacement at t with the slope at 0, and 2/x² is the slope variance, both divided by s².

In the second theorem, r is the correlation across the gap between neighbouring blocks of the line. At a fixed mean number of margin crossings, the number of blocks grows like exp(m²/2), while the terms in Berman's bound on the error of treating blocks as independent carry an exponential factor of at most exp(−m²/(1 + r)).
-/

open Real

namespace TwoIdentitiesForTheFailureProbability

/-- For x > 0 and t > 0, the derivative of exp(−(t − r)²/x²) with respect to r at r = 0, divided by 2/x², equals t·exp(−t²/x²). This ratio is the regression coefficient of the displacement at t on the slope at 0. -/
theorem slope_regression_coefficient_eq_distance_mul_correlation (x t : ℝ) (hx : 0 < x) (ht : 0 < t) :
    deriv (fun r ↦ exp ((-(t - r) ^ 2) / x ^ 2)) 0 / (2 / x ^ 2) = t * exp ((-t ^ 2) / x ^ 2) := by
  have hder : HasDerivAt (fun r ↦ exp ((-(t - r) ^ 2) / x ^ 2)) _ 0 :=
    ((((hasDerivAt_id' _).const_sub t).fun_pow 2).fun_neg.div_const (x ^ 2)).exp
  rw [hder.deriv]
  field_simp
  ring

/-- For a gap correlation r > 0, the coefficients of m² in the exponents of the block count, 1/2, and of Berman's factor, −1/(1 + r), add up to −(1 − r)/(2(1 + r)). -/
theorem berman_bound_exponents_combine (r : ℝ) (hr : 0 < r) :
    1 / 2 - 1 / (1 + r) = (-(1 - r)) / (2 * (1 + r)) := by
  field_simp
  ring

end TwoIdentitiesForTheFailureProbability
